import Mathlib

/-!
# Solid-on-solid model of a misoriented crystal step: slope and jump variance

A monatomic step on the (001) face of a Kossel crystal, with lattice constant a and kink energy ε, is misoriented from a close-packed row. In the solid-on-solid model (no overhangs), the step jumps sideways by n·a at each column, with n an integer. A force P pulls its free end sideways at temperature T; k is Boltzmann's constant.

With ww = ε/kT and hh = Pa/kT, the jumps are independent, with weights exp(−ww·|n| + hh·n). For |hh| < ww these sum to G = sinh ww/(cosh ww − cosh hh), and the mean jump, which is the step's slope at that force, is mh = sinh hh/(cosh ww − cosh hh).

In terms of the slope mm (the tangent of the misorientation angle) and tt = 1/sinh²ww, the variance of n is mm² + tt + √((1 + tt)(mm² + tt)). These expressions are taken as given.
-/

open Real

namespace SolidOnSolidModelOfA

/-- For positive ww and hh with cosh ww ≠ cosh hh, the derivative of log(sinh ww/(cosh ww − cosh hh)) with respect to the reduced force hh equals mh. For hh < ww, this is the statement that the derivative of ln G is the slope of the step. -/
theorem deriv_log_jump_partition_sum_eq_slope (ww hh mh : ℝ) (hww : 0 < ww) (hhh : 0 < hh) (hne : cosh ww - cosh hh ≠ 0)
    (emh : mh = sinh hh / (cosh ww - cosh hh)) :
    deriv (fun hh ↦ log (sinh ww / (cosh ww - cosh hh))) hh = mh := by
  subst emh
  have hder : HasDerivAt (fun hh ↦ log (sinh ww / (cosh ww - cosh hh))) _ hh :=
    ((hasDerivAt_const _ (sinh ww)).fun_div ((hasDerivAt_id' _).cosh.const_sub (cosh ww)) hne).log (by positivity)
  rw [hder.deriv]
  field_simp
  ring

/-- For positive slope mm and positive tt, the square of mm + tt(1 + mm²)/(2mm) exceeds (1 + tt)(mm² + tt), the expression under the root in the jump variance, by exactly tt²(1 − mm²)²/(4mm²). -/
theorem square_excess_over_variance_radicand (mm tt : ℝ) (hmm : 0 < mm) (htt : 0 < tt) :
    (mm + tt * (1 + mm ^ 2) / (2 * mm)) ^ 2 - (1 + tt) * (mm ^ 2 + tt) = tt ^ 2 * (1 - mm ^ 2) ^ 2 / (4 * mm ^ 2) := by
  field_simp
  ring

end SolidOnSolidModelOfA
